import Mathlib

/-!
# Equilibrium SiO pressure over silica in moist hydrogen

Hydrogen carrying background water reduces solid silica by SiO₂(s) + H₂(g) ⇌ SiO(g) + H₂O(g), the only reaction considered. The gas is ideal, at uniform temperature in a fixed volume, and initially contains no SiO. Some solid oxide remains at equilibrium, and the hydrogen pressure is held fixed by a supply.

Here w is the background water pressure before the reaction, p is the hydrogen pressure, and k is the equilibrium constant p(SiO)·p(H₂O)/p(H₂), which has the unit of pressure. X is the equilibrium SiO pressure, X = (−w + √(w² + 4kp))/2, the positive root of X(w + X) = kp. The total water pressure at equilibrium is w + X.
-/

open Real

namespace EquilibriumSioPressureOverSilicaIn

/-- The derivative of the equilibrium SiO pressure with respect to the background water pressure, at fixed equilibrium constant and hydrogen pressure, is −X/(w + 2X). -/
theorem deriv_sio_pressure_wrt_background_water (w p k X : ℝ) (hw : 0 < w) (hp : 0 < p) (hk : 0 < k) (hne : w + 2 * X ≠ 0)
    (eX : X = ((-w) + √(w ^ 2 + 4 * k * p)) / 2) :
    deriv (fun w ↦ ((-w) + √(w ^ 2 + 4 * k * p)) / 2) w = (-X) / (w + 2 * X) := by
  subst eX
  have hder : HasDerivAt (fun w ↦ ((-w) + √(w ^ 2 + 4 * k * p)) / 2) _ w :=
    ((hasDerivAt_id' _).fun_neg.fun_add ((((hasDerivAt_id' _).fun_pow 2).add_const (4 * k * p)).sqrt (by positivity))).div_const 2
  rw [hder.deriv]
  grind

/-- The logarithmic derivative of the equilibrium SiO pressure with respect to the equilibrium constant, d ln X/d ln k at fixed background water and hydrogen pressures, is (w + X)/(w + 2X). -/
theorem log_deriv_sio_pressure_wrt_equilibrium_constant (w p k X : ℝ) (hw : 0 < w) (hp : 0 < p) (hk : 0 < k) (hne : X ≠ 0) (hne1 : w + 2 * X ≠ 0)
    (eX : X = ((-w) + √(w ^ 2 + 4 * k * p)) / 2) :
    k * deriv (fun k ↦ ((-w) + √(w ^ 2 + 4 * k * p)) / 2) k / X = (w + X) / (w + 2 * X) := by
  subst eX
  have hder : HasDerivAt (fun k ↦ ((-w) + √(w ^ 2 + 4 * k * p)) / 2) _ k :=
    ((((((hasDerivAt_id' _).const_mul 4).mul_const p).const_add (w ^ 2)).sqrt (by positivity)).const_add (-w)).div_const 2
  rw [hder.deriv]
  grind

/-- The logarithmic derivative of the equilibrium SiO pressure with respect to the hydrogen pressure, d ln X/d ln p at fixed background water pressure and equilibrium constant, is (w + X)/(w + 2X). -/
theorem log_deriv_sio_pressure_wrt_hydrogen_pressure (w p k X : ℝ) (hw : 0 < w) (hp : 0 < p) (hk : 0 < k) (hne : X ≠ 0) (hne1 : w + 2 * X ≠ 0)
    (eX : X = ((-w) + √(w ^ 2 + 4 * k * p)) / 2) :
    p * deriv (fun p ↦ ((-w) + √(w ^ 2 + 4 * k * p)) / 2) p / X = (w + X) / (w + 2 * X) := by
  subst eX
  have hder : HasDerivAt (fun p ↦ ((-w) + √(w ^ 2 + 4 * k * p)) / 2) _ p :=
    (((((hasDerivAt_id' _).const_mul (4 * k)).const_add (w ^ 2)).sqrt (by positivity)).const_add (-w)).div_const 2
  rw [hder.deriv]
  grind

end EquilibriumSioPressureOverSilicaIn
